import Mathlib

/-!
# Rate maximum in bimolecular Langmuir–Hinshelwood kinetics

Gases A and B adsorb undissociated on the same sites, one molecule per site, and react there as randomly placed neighbours. Adsorption is fast compared with reaction, and no constant depends on coverage. The rate is k·a·b/(1 + a + b)², with rate constant k and with a and b the adsorption constant times partial pressure of A and of B. At fixed b it peaks at a = 1 + b; x is the pressure of A relative to that at the peak, and 1 − w² is a fraction of the peak rate. Where temperature varies, bt = 1/(k_B·T), at' and bb are these products for A and B, a and b their constant prefactors, Ea is the activation energy of the rate constant, and qA and qB are the derivatives of the logarithmic adsorption constants with respect to bt.
-/

open Real

namespace RateMaximumInBimolecularLangmuirHinshelwood

/-- The derivative of the rate with respect to a, at fixed b, is k·b·(1 + b − a)/(1 + a + b)³. -/
theorem deriv_rate_wrt_a (a b k : ℝ) (ha : 0 < a) (hb : 0 < b) (hk : 0 < k) :
    deriv (fun a ↦ k * a * b / (1 + a + b) ^ 2) a = k * b * (1 + b - a) / (1 + a + b) ^ 3 := by
  have hder : HasDerivAt (fun a ↦ k * a * b / (1 + a + b) ^ 2) _ a :=
    (((hasDerivAt_id' _).const_mul k).mul_const b).fun_div ((((hasDerivAt_id' _).const_add 1).add_const b).fun_pow 2) (by positivity)
  rw [hder.deriv]
  field_simp
  ring

/-- At a = 1 + b the rate equals k·b/(4·(1 + b)). -/
theorem rate_at_peak (b k : ℝ) (hb : 0 < b) (hk : 0 < k) :
    k * (1 + b) * b / (1 + (1 + b) + b) ^ 2 = k * b / (4 * (1 + b)) := by
  field_simp
  ring

/-- At a = x·(1 + b) the rate is the peak rate k·b/(4·(1 + b)) times 4x/(1 + x)². -/
theorem rate_in_reduced_pressure (b x k : ℝ) (hb : 0 < b) (hx : 0 < x) (hk : 0 < k) :
    k * (x * (1 + b)) * b / (1 + x * (1 + b) + b) ^ 2 = k * b / (4 * (1 + b)) * 4 * x / (1 + x) ^ 2 := by
  field_simp
  ring

/-- The relative shortfall of the rate from its peak value, 1 − 4x/(1 + x)², equals the square of (1 − x)/(1 + x). -/
theorem relative_rate_loss_eq_square (x : ℝ) (hx : 0 < x) :
    1 - 4 * x / (1 + x) ^ 2 = ((1 - x) / (1 + x)) ^ 2 := by
  field_simp
  ring

/-- At the reduced pressure x = (1 + w)/(1 − w), the rate is the fraction 1 − w² of the peak rate. -/
theorem relative_rate_at_upper_window_edge (w : ℝ) (hw : 0 < w) (hne : (1 + (1 + w) / (1 - w)) ^ 2 ≠ 0) (hne1 : 1 - w ≠ 0) :
    4 * ((1 + w) / (1 - w)) / (1 + (1 + w) / (1 - w)) ^ 2 = 1 - w ^ 2 := by
  field_simp
  ring

/-- One quarter of the initial slope of the rate in a, multiplied by the peak position 1 + b, equals the peak rate k·b/(4·(1 + b)). -/
theorem peak_rate_from_initial_slope (b k : ℝ) (hb : 0 < b) (hk : 0 < k) (hne : (1 + 0 + b) ^ 2 ≠ 0) :
    deriv (fun a ↦ k * a * b / (1 + a + b) ^ 2) 0 * (1 + b) / 4 = k * b / (4 * (1 + b)) := by
  have hder : HasDerivAt (fun a ↦ k * a * b / (1 + a + b) ^ 2) _ 0 :=
    (((hasDerivAt_id' _).const_mul k).mul_const b).fun_div ((((hasDerivAt_id' _).const_add 1).add_const b).fun_pow 2) (by positivity)
  rw [hder.deriv]
  field_simp
  ring

/-- At fixed pressures of A and B, the negative derivative of the logarithm of the rate with respect to bt is Ea minus qA and qB, each weighted by the reaction order in its gas. The rate constant is taken as exp(−Ea·bt). -/
theorem apparent_activation_energy (a b bt Ea qA qB at' bb : ℝ) (ha : 0 < a) (hb : 0 < b) (hbt : 0 < bt) (hEa : 0 < Ea)
    (hqA : 0 < qA) (hqB : 0 < qB) (eat' : at' = a * exp (qA * bt))
    (ebb : bb = b * exp (qB * bt)) :
    -deriv (fun bt ↦ log (exp ((-Ea) * bt) * (a * exp (qA * bt)) * (b * exp (qB * bt)) / (1 + a * exp (qA * bt) + b * exp (qB * bt)) ^ 2)) bt = Ea - (1 - 2 * at' / (1 + at' + bb)) * qA - (1 - 2 * bb / (1 + at' + bb)) * qB := by
  subst ebb eat'
  have hder : HasDerivAt (fun bt ↦ log (exp ((-Ea) * bt) * (a * exp (qA * bt)) * (b * exp (qB * bt)) / (1 + a * exp (qA * bt) + b * exp (qB * bt)) ^ 2)) _ bt :=
    (((((hasDerivAt_id' _).const_mul (-Ea)).exp.fun_mul (((hasDerivAt_id' _).const_mul qA).exp.const_mul a)).fun_mul (((hasDerivAt_id' _).const_mul qB).exp.const_mul b)).fun_div ((((((hasDerivAt_id' _).const_mul qA).exp.const_mul a).const_add 1).fun_add (((hasDerivAt_id' _).const_mul qB).exp.const_mul b)).fun_pow 2) (by positivity)).log (by positivity)
  rw [hder.deriv]
  field_simp
  ring

/-- At fixed pressure of B, the logarithm of the peak pressure of A has the derivative −qA + qB·bb/(1 + bb) with respect to bt. The adsorption constant of A is taken as exp(qA·bt). -/
theorem deriv_log_peak_pressure_wrt_bt (b bt qA qB bb : ℝ) (hb : 0 < b) (hbt : 0 < bt) (hqA : 0 < qA) (hqB : 0 < qB)
    (ebb : bb = b * exp (qB * bt)) :
    deriv (fun bt ↦ log ((1 + b * exp (qB * bt)) / exp (qA * bt))) bt = (-qA) + bb / (1 + bb) * qB := by
  subst ebb
  have hder : HasDerivAt (fun bt ↦ log ((1 + b * exp (qB * bt)) / exp (qA * bt))) _ bt :=
    (((((hasDerivAt_id' _).const_mul qB).exp.const_mul b).const_add 1).fun_div ((hasDerivAt_id' _).const_mul qA).exp (by positivity)).log (by positivity)
  rw [hder.deriv]
  field_simp
  ring

end RateMaximumInBimolecularLangmuirHinshelwood
